import Mathlib

/-!
# Second-order remainders of the two bands in a honeycomb waveguide array with mode overlap

In an infinite honeycomb array of equivalent, lossless single-mode waveguides, each guide contributes one real, normalised mode, and only nearest neighbours couple and overlap. A Bloch supermode varies along the guides as exp(−iEz), with E measured from the level of a single guide in the array. The two bands are then E₋ = −tau·w/(1 + sig·w) and E₊ = tau·w/(1 − sig·w). Here −tau is the matrix element of the transverse propagation operator between neighbouring modes, taken with the same reference level, and sig is the overlap integral of neighbouring modes. The variable w is the modulus of the sum of the three Bloch phase factors from a guide to its nearest neighbours.
-/

open Real

namespace SecondOrderRemaindersOfTheTwo

/-- The lower band E₋ minus its second-order form in w, −tau·w + sig·tau·w², is exactly −sig²·tau·w³/(1 + sig·w). -/
theorem lower_band_sub_second_order_eq_remainder (tau sig w : ℝ) (htau : 0 < tau) (hsig : 0 < sig) (hw : 0 < w) :
    (-tau) * w / (1 + sig * w) + tau * w - sig * tau * w ^ 2 = (-sig ^ 2) * tau * w ^ 3 / (1 + sig * w) := by
  field_simp
  ring

/-- The upper band E₊ minus its second-order form in w, tau·w + sig·tau·w², is exactly sig²·tau·w³/(1 − sig·w), provided that 1 − sig·w is not zero. -/
theorem upper_band_sub_second_order_eq_remainder (tau sig w : ℝ) (htau : 0 < tau) (hsig : 0 < sig) (hw : 0 < w) (hne : 1 - sig * w ≠ 0) :
    tau * w / (1 - sig * w) - tau * w - sig * tau * w ^ 2 = sig ^ 2 * tau * w ^ 3 / (1 - sig * w) := by
  grind

end SecondOrderRemaindersOfTheTwo
